import Mathlib

/-!
# Diffusion and storage of water in a growing silicon dioxide film

Silicon oxidises in water vapour under a growing oxide film. Molecular water diffuses through the oxide with constant diffusivity D, from the fixed concentration C0 at the gas surface to the silicon. Immobile hydroxyl groups are in local equilibrium with it, their concentration being proportional to the square root of that of molecular water, with the value S0 at the gas surface. L is the oxide thickness, kr the water consumption at the silicon per area and per concentration there, N1 the number of water molecules consumed per volume of new oxide, and t the time since growth began from zero thickness.

The first two theorems neglect changes in stored water. In the diffusion limit, storage changes the molecular water concentration divided by C0, at the fraction u of the depth, to first order by
−C0(u − u³)/(6 N1) − S0[4(1 − u) − 5(√(1 − u))³ + (√(1 − u))⁵]/(15 N1).
-/

open Real

namespace DiffusionAndStorageOfWaterIn

/-- With the water concentration C0/(1 + kr L/D) at the silicon, the diffusive flux through the oxide equals the rate per area at which the interface consumes water. -/
theorem diffusive_flux_eq_interface_consumption (L C0 D kr : ℝ) (hL : 0 < L) (hC0 : 0 < C0) (hD : 0 < D) (hkr : 0 < kr) :
    D * (C0 - C0 / (1 + kr * L / D)) / L = kr * C0 / (1 + kr * L / D) := by
  field_simp
  ring

/-- The oxide thickness √(2 D C0 t/N1) satisfies the diffusion-limited growth law: N1 times its time derivative equals D C0 divided by the thickness. -/
theorem parabolic_thickness_satisfies_growth_law (C0 D N1 t : ℝ) (hC0 : 0 < C0) (hD : 0 < D) (hN1 : 0 < N1) (ht : 0 < t) :
    N1 * deriv (fun t ↦ √(2 * D * C0 * t / N1)) t = D * C0 / √(2 * D * C0 * t / N1) := by
  have hder : HasDerivAt (fun t ↦ √(2 * D * C0 * t / N1)) _ t :=
    (((hasDerivAt_id' _).const_mul (2 * D * C0)).div_const N1).sqrt (by positivity)
  rw [hder.deriv]
  field_simp

/-- The first-order storage correction to the molecular water profile is zero at the gas surface, u = 0. -/
theorem storage_correction_zero_at_gas_surface (S0 C0 N1 : ℝ) (hS0 : 0 < S0) (hC0 : 0 < C0) (hN1 : 0 < N1) :
    (-C0) * (0 - 0 ^ 3) / (6 * N1) - S0 * (4 * (1 - 0) - 5 * (√(1 - 0)) ^ 3 + (√(1 - 0)) ^ 5) / (15 * N1) = 0 := by
  ring

/-- The first-order storage correction to the molecular water profile is zero at the silicon, u = 1. -/
theorem storage_correction_zero_at_silicon (S0 C0 N1 : ℝ) (hS0 : 0 < S0) (hC0 : 0 < C0) (hN1 : 0 < N1) :
    (-C0) * (1 - 1 ^ 3) / (6 * N1) - S0 * (4 * (1 - 1) - 5 * (√(1 - 1)) ^ 3 + (√(1 - 1)) ^ 5) / (15 * N1) = 0 := by
  ring

end DiffusionAndStorageOfWaterIn
